import Mathlib

/-!
# Thermochemical error of a predominance boundary between metal oxides

A metal M forms pure solid oxides MO_z of fixed composition, in equilibrium with ideal oxygen gas at pressure p and fixed temperature T. Lv = log₁₀(p/p°), with p° the standard pressure, and Lm = RT ln 10. Three oxides have z = x, x+d and x+d+d2 oxygen atoms per metal atom; gx, gy, gw are their standard Gibbs energies of formation g per mole of metal, taken as pressure-independent. The phase with the lowest ω = g − z·Lm·Lv/2 predominates. Errors are used minus true values: er is the error of gy − gx, and a1 + b1·z is an error of g linear in composition. The first two oxides have na and nc metal atoms per formula unit, and ex and ey are their Gibbs energy errors per mole of formula units. The number n indexes the series MₙO₂ₙ₋₁.
-/

open Real

namespace ThermochemicalErrorOfAPredominanceBoundary

/-- The oxides with compositions x and x + d have equal ω at Lv = 2(gy − gx)/(d·Lm). -/
theorem omega_equal_at_boundary (x d Lm gx gy : ℝ) (hx : 0 < x) (hd : 0 < d) (hLm : 0 < Lm) :
    gy - (x + d) * Lm * (2 * (gy - gx) / (d * Lm)) / 2 = gx - x * Lm * (2 * (gy - gx) / (d * Lm)) / 2 := by
  field_simp
  ring

/-- At any Lv, ω of the oxide x + d minus ω of the oxide x equals d·Lm·(L* − Lv)/2, where L* = 2(gy − gx)/(d·Lm) is the value of Lv at which the two are equal. -/
theorem omega_difference_linear_in_distance_from_boundary (x d Lm gx gy Lv : ℝ) (hx : 0 < x) (hd : 0 < d) (hLm : 0 < Lm) :
    gy - (x + d) * Lm * Lv / 2 - (gx - x * Lm * Lv / 2) = d * Lm * (2 * (gy - gx) / (d * Lm) - Lv) / 2 := by
  field_simp
  ring

/-- For the difference in ω between the two oxides, gy − gx − d·Lm·Lv/2, minus its derivative with respect to gy divided by its derivative with respect to Lv equals 2/(d·Lm). This ratio is the shift of their crossing in Lv per unit change of gy. -/
theorem boundary_sensitivity_to_gibbs_energy (d Lm gx gy Lv : ℝ) (hd : 0 < d) (hLm : 0 < Lm)
    (hne : deriv (fun Lv ↦ gy - gx - d * Lm * Lv / 2) Lv ≠ 0) :
    (-deriv (fun gy ↦ gy - gx - d * Lm * Lv / 2) gy) / deriv (fun Lv ↦ gy - gx - d * Lm * Lv / 2) Lv = 2 / (d * Lm) := by
  have hder1 : HasDerivAt (fun gy ↦ gy - gx - d * Lm * Lv / 2) _ gy :=
    ((hasDerivAt_id' _).sub_const gx).sub_const (d * Lm * Lv / 2)
  have hder2 : HasDerivAt (fun Lv ↦ gy - gx - d * Lm * Lv / 2) _ Lv :=
    (((hasDerivAt_id' _).const_mul (d * Lm)).div_const 2).const_sub (gy - gx)
  rw [hder1.deriv, hder2.deriv]
  ring

/-- At the boundary calculated with the error er, Lv = 2(gy − gx + er)/(d·Lm), the true ω of the oxide x exceeds that of the oxide x + d by the signed amount er. -/
theorem true_omega_gap_at_calculated_boundary_equals_error (x d Lm gx gy er : ℝ) (hx : 0 < x) (hd : 0 < d) (hLm : 0 < Lm) :
    gx - x * Lm * (2 * (gy - gx + er) / (d * Lm)) / 2 - (gy - (x + d) * Lm * (2 * (gy - gx + er) / (d * Lm)) / 2) = er := by
  field_simp
  ring

/-- The boundary shift 2(ey/nc − ex/na)/(d·Lm) can be written as 2(na·ey − nc·ex)/(D·Lm). Here D = na·nc·(x + d) − na·x·nc, in which na·x and nc·(x + d) are the numbers of oxygen atoms in the two formula units. -/
theorem boundary_shift_from_errors_per_formula_unit (x d Lm na nc ex ey : ℝ) (hx : 0 < x) (hd : 0 < d) (hLm : 0 < Lm) (hna : 0 < na)
    (hnc : 0 < nc) (hne : (na * nc * (x + d) - na * x * nc) * Lm ≠ 0) :
    2 * (ey / nc - ex / na) / (d * Lm) = 2 * (na * ey - nc * ex) / ((na * nc * (x + d) - na * x * nc) * Lm) := by
  grind

/-- The oxygen-to-metal ratios of the members n + 1 and n of the series MₙO₂ₙ₋₁ differ by 1/(n(n + 1)). -/
theorem composition_spacing_of_successive_series_members (n : ℝ) (hn : 0 < n) :
    (2 * n + 1) / (n + 1) - (2 * n - 1) / n = 1 / (n * (n + 1)) := by
  field_simp
  ring

/-- For Gibbs energy errors a1 + b1·z, the boundary shift, twice the difference of the errors at x + d and x divided by d·Lm, equals 2·b1/Lm. It does not depend on a1, x or the spacing d. -/
theorem linear_errors_give_spacing_independent_shift (x d Lm a1 b1 : ℝ) (hx : 0 < x) (hd : 0 < d) (hLm : 0 < Lm) :
    2 * (a1 + b1 * (x + d) - (a1 + b1 * x)) / (d * Lm) = 2 * b1 / Lm := by
  field_simp
  ring

/-- The signed width in Lv of the middle oxide's field, its crossing with the oxygen-rich neighbour minus its crossing with the oxygen-poor one, equals (2/Lm)·h·(1/d + 1/d2). Here h = (d2·gx + d·gw)/(d + d2) − gy is the Gibbs energy, per mole of metal, of decomposing the middle oxide into these neighbours. -/
theorem field_width_proportional_to_decomposition_energy (d d2 Lm gx gy gw : ℝ) (hd : 0 < d) (hd2 : 0 < d2) (hLm : 0 < Lm) :
    2 / Lm * ((gw - gy) / d2 - (gy - gx) / d) = 2 / Lm * ((d2 * gx + d * gw) / (d + d2) - gy) * (1 / d + 1 / d2) := by
  field_simp
  ring

/-- A mixture with the fraction d2/(d + d2) of its metal in the oxide x and the rest in the oxide x + d + d2 has the overall composition x + d of the middle oxide. -/
theorem neighbour_mixture_has_middle_composition (x d d2 : ℝ) (hx : 0 < x) (hd : 0 < d) (hd2 : 0 < d2) :
    (d2 * x + d * (x + d + d2)) / (d + d2) = x + d := by
  field_simp
  ring

/-- With gx and gw fixed, the derivative of the signed width of the middle oxide's field with respect to gy is −(2/Lm)·(1/d + 1/d2). -/
theorem field_width_derivative_in_middle_gibbs_energy (d d2 Lm gx gy gw : ℝ) (hd : 0 < d) (hd2 : 0 < d2) (hLm : 0 < Lm) :
    deriv (fun gy ↦ 2 / Lm * ((gw - gy) / d2 - (gy - gx) / d)) gy = (-(2 / Lm)) * (1 / d + 1 / d2) := by
  have hder : HasDerivAt (fun gy ↦ 2 / Lm * ((gw - gy) / d2 - (gy - gx) / d)) _ gy :=
    ((((hasDerivAt_id' _).const_sub gw).div_const d2).fun_sub (((hasDerivAt_id' _).sub_const gx).div_const d)).const_mul (2 / Lm)
  rw [hder.deriv]
  ring

end ThermochemicalErrorOfAPredominanceBoundary
